import Mathlib

/-!
# The Debye equation for a tetrahedral four-state dipole

A dielectric of static relative permittivity k contains, per volume, N springs of polarizability α and n dipoles of moment μ, in equilibrium at temperature T. They interact only through the Lorentz field E_L = E + P/3ε₀ (E: macroscopic field; P: polarization). Each dipole has four equal-energy tetrahedral directions. In weak fields, k = (1+2y)/(1−y), with y = Nα/(3ε₀) + nμ²/(9ε₀k_BT) < 1.

Where ya appears alone, it is y; alongside yb, ya is the spring term and yb the dipole term. The variable x is μE_L/(k_BT). For a dipole's partition function Z, d(ln Z)/dx is its direction's mean projection on the field.

In a variant, wall binding lowers one direction by an energy Δ, each direction being favoured at a quarter of the sites. Then s = Δ/(k_BT), w = exp(s), and the dipole term acquires the factor g = 1−((w−1)/(w+3))².
-/

open Real

namespace TheDebyeEquationForATetrahedral

/-- For k = (1 + 2y)/(1 − y) with y > 0 and y ≠ 1, the factor (k + 2)/3 equals 1/(1 − y), the ratio of the Lorentz field to the macroscopic field. -/
theorem lorentz_field_factor_from_permittivity (ya : ℝ) (hya : 0 < ya) (hne : 1 - ya ≠ 0) :
    ((1 + 2 * ya) / (1 - ya) + 2) / 3 = 1 / (1 - ya) := by
  field_simp
  ring

/-- For k = (1 + 2y)/(1 − y) with y > 0 and nonzero denominators, the ratio (k − 1)/(k + 2) of the Debye equation equals y. -/
theorem debye_ratio_from_permittivity (ya : ℝ) (hya : 0 < ya) (hne : (1 + 2 * ya) / (1 - ya) + 2 ≠ 0) (hne1 : 1 - ya ≠ 0) :
    ((1 + 2 * ya) / (1 - ya) - 1) / ((1 + 2 * ya) / (1 - ya) + 2) = ya := by
  field_simp
  ring

/-- Adding the dipole term yb to the spring term ya changes the permittivity (1 + 2y)/(1 − y) by 3·yb/((1 − ya)(1 − ya − yb)), for positive ya and yb and nonzero denominators. -/
theorem permittivity_increase_due_to_dipoles (ya yb : ℝ) (hya : 0 < ya) (hyb : 0 < yb) (hne : 1 - ya - yb ≠ 0) (hne1 : 1 - ya ≠ 0)
    (hne2 : (1 - ya) * (1 - ya - yb) ≠ 0) :
    (1 + 2 * (ya + yb)) / (1 - ya - yb) - (1 + 2 * ya) / (1 - ya) = 3 * yb / ((1 - ya) * (1 - ya - yb)) := by
  field_simp
  ring

/-- For x > 0, the logarithm of Z = 4 cosh(x/√3), the four-state partition function for a field along a twofold axis of the tetrahedron, has the derivative tanh(x/√3)/√3 with respect to x. -/
theorem four_state_log_partition_derivative_along_twofold_axis (x : ℝ) (hx : 0 < x) :
    deriv (fun x ↦ log (4 * cosh (x / √3))) x = tanh (x / √3) / √3 := by
  have hder : HasDerivAt (fun x ↦ log (4 * cosh (x / √3))) _ x :=
    (((hasDerivAt_id' _).div_const (√3)).cosh.const_mul 4).log (by positivity)
  rw [hder.deriv]
  rw [Real.tanh_eq_sinh_div_cosh]
  field_simp

/-- For x > 0, the logarithm of sinh(x)/x, the Boltzmann factor of a freely rotating dipole averaged over the sphere, has the derivative coth x − 1/x with respect to x. -/
theorem free_rotor_log_partition_derivative (x : ℝ) (hx : 0 < x) :
    deriv (fun x ↦ log (sinh x / x)) x = cosh x / sinh x - 1 / x := by
  have hder : HasDerivAt (fun x ↦ log (sinh x / x)) _ x :=
    ((hasDerivAt_id' _).sinh.fun_div (hasDerivAt_id' _) (by positivity)).log (by positivity)
  rw [hder.deriv]
  field_simp

/-- For w > 0, the wall-binding factor g = 1 − ((w − 1)/(w + 3))² equals 8(w + 1)/(w + 3)². -/
theorem wall_binding_factor_closed_form (w : ℝ) (hw : 0 < w) :
    1 - ((w - 1) / (w + 3)) ^ 2 = 8 * (w + 1) / (w + 3) ^ 2 := by
  field_simp
  ring

/-- For s > 0, the derivative of s·g with respect to s, where g = 8(w + 1)/(w + 3)² and w = exp(s), is 8(w + 1)/(w + 3)² − 8sw(w − 1)/(w + 3)³. This derivative is the factor by which wall binding multiplies the slope of y against 1/T. -/
theorem wall_binding_slope_factor (s : ℝ) (hs : 0 < s) :
    deriv (fun s ↦ s * 8 * (exp s + 1) / (exp s + 3) ^ 2) s = 8 * (exp s + 1) / (exp s + 3) ^ 2 - 8 * s * exp s * (exp s - 1) / (exp s + 3) ^ 3 := by
  have hder : HasDerivAt (fun s ↦ s * 8 * (exp s + 1) / (exp s + 3) ^ 2) _ s :=
    (((hasDerivAt_id' _).mul_const 8).fun_mul ((hasDerivAt_id' _).exp.add_const 1)).fun_div (((hasDerivAt_id' _).exp.add_const 3).fun_pow 2) (by positivity)
  rw [hder.deriv]
  field_simp
  ring

end TheDebyeEquationForATetrahedral
